import Mathlib

/-!
# Distribution of J among the levels of an atomic configuration

All determinants of an atomic configuration are weighted equally. If P(M) of them have angular-momentum projection M (units ħ), P(J)−P(J+1) levels have angular momentum J. A subshell has n electrons in G spin orbitals; σ² is the mean square one-electron projection. P(M) is approximated by a Gaussian of variance v. With xi = (J+1/2)/√v and γ the excess kurtosis of M, the first-order relative shape correction to the Gaussian level count is (γ/24)(xi⁴−10xi²+15).

For Ce I 4f 5d² 6s, states are counted as coefficients of powers of a variable y. The symbols wd, wf and ws are the one-electron sums of y^M over the 5d, 4f and 6s spin orbitals, multiplied by y^(5/2), y^(7/2) and y^(1/2) respectively. Zd is y⁵ times the sum of y^M over the 5d² determinants.
-/

open Real

namespace DistributionOfJAmongTheLevels

/-- The mean occupation n/G of a spin orbital minus the mean joint occupation n(n−1)/(G(G−1)) of two different ones, multiplied by G, equals n(G−n)/(G−1). This is the factor of σ² in the variance of M for one subshell. -/
theorem subshell_variance_factor (n G : ℝ) (hn : 0 < n) (hG : 0 < G) (hne : G * (G - 1) ≠ 0) (hne1 : G - 1 ≠ 0) :
    (n / G - n * (n - 1) / (G * (G - 1))) * G = n * (G - n) / (G - 1) := by
  field_simp
  ring

/-- At M = 1/2 the normalised Gaussian of mean zero and variance v has the value exp(−1/(8v))/√(2πv). -/
theorem gaussian_at_projection_one_half (v : ℝ) (hv : 0 < v) :
    exp ((-(1 / 2) ^ 2) / (2 * v)) / √(2 * π * v) = exp ((-1) / (8 * v)) / √(2 * π * v) := by
  ring

/-- The polynomial xi⁴ − 10xi² + 15 of the kurtosis correction factorises as (xi² − 5 − √10)(xi² − 5 + √10). -/
theorem kurtosis_correction_polynomial_factorisation (xi : ℝ) (hxi : 0 < xi) :
    (xi ^ 2 - 5 - √10) * (xi ^ 2 - 5 + √10) = xi ^ 4 - 10 * xi ^ 2 + 15 := by
  grind

/-- For two equivalent d electrons, Zd = (wd(y)² − wd(y²))/2 equals y⁵ times a sum of powers y^M with coefficients 9, 7, 6, 3, 2 for |M| = 0, 1, 2, 3, 4. -/
theorem d2_projection_generating_function (y wd Zd : ℝ) (hy : 0 < y) (ewd : wd = (1 + y) * (1 + y + y ^ 2 + y ^ 3 + y ^ 4))
    (eZd : Zd = (wd ^ 2 - (1 + y ^ 2) * (1 + y ^ 2 + (y ^ 2) ^ 2 + (y ^ 2) ^ 3 + (y ^ 2) ^ 4)) / 2) :
    Zd = y ^ 5 * (9 + 7 * (y + 1 / y) + 6 * (y ^ 2 + 1 / y ^ 2) + 3 * (y ^ 3 + 1 / y ^ 3) + 2 * (y ^ 4 + 1 / y ^ 4)) := by
  subst eZd ewd
  field_simp
  ring

/-- For one f electron and one s electron, the product wf·ws equals y⁴ times a sum of powers y^M with coefficients 4, 4, 4, 3, 1 for |M| = 0, 1, 2, 3, 4. -/
theorem fs_projection_generating_function (y wf ws : ℝ) (hy : 0 < y)
    (ewf : wf = (1 + y) * (1 + y + y ^ 2 + y ^ 3 + y ^ 4 + y ^ 5 + y ^ 6)) (ews : ws = 1 + y) :
    wf * ws = y ^ 4 * (4 + 4 * (y + 1 / y) + 4 * (y ^ 2 + 1 / y ^ 2) + 3 * (y ^ 3 + 1 / y ^ 3) + (y ^ 4 + 1 / y ^ 4)) := by
  subst ews ewf
  field_simp
  ring

end DistributionOfJAmongTheLevels
